import Mathlib

/-!
# Telescoping identities for the partial-wave error of the two-electron contact term

Two electrons move about a point nucleus of charge Z (atomic units). Their wave function is expanded in Legendre polynomials of the interelectronic angle, keeping waves l ≤ L. At r₁=r₂=r, wave l of the distance r₁₂ has coefficient −4r/ql, where ql=(2l−1)(2l+3); TL sums 4/ql over l>L.

To first order in the repulsion, the ground state is ψ₀(1+r₁₂/2+G), with ψ₀ the hydrogenic 1s² function. For l≥2, wave l of G lies between 0 and Z·cₗ·r₁r₂, where cₗ=5/((l−1)(l+2)·ql); BL sums 2cₗ over l>L. For L≥1, truncation overestimates the first-order contact term ⟨δ(r₁₂)⟩ by between I₀(TL−BL) and I₀·TL, where I₀=3Z²/(32π).

The theorems prove only algebraic identities behind these sums, taking L and l real and the closed forms of ql, TL and BL as premises.
-/

open Real

namespace TelescopingIdentitiesForThePartialWave

/-- For L > 0, the closed form TL = 4(L+1)/((2L+1)(2L+3)) of the tail factor of r₁₂ equals 1/(2L+1) + 1/(2L+3). -/
theorem r12_tail_partial_fractions (L TL : ℝ) (hL : 0 < L) (eTL : TL = 4 * (L + 1) / ((2 * L + 1) * (2 * L + 3))) :
    1 / (2 * L + 1) + 1 / (2 * L + 3) = TL := by
  subst eTL
  field_simp
  ring

/-- For L > 0, the closed form TL equals the same expression at L+1 plus 4/((2L+1)(2L+5)), which is the term 4/ql at l = L+1. -/
theorem r12_tail_recurrence (L TL : ℝ) (hL : 0 < L) (eTL : TL = 4 * (L + 1) / ((2 * L + 1) * (2 * L + 3))) :
    4 * (L + 1 + 1) / ((2 * (L + 1) + 1) * (2 * (L + 1) + 3)) + 4 / ((2 * L + 1) * (2 * L + 5)) = TL := by
  subst eTL
  field_simp
  ring

/-- For l > 0 and nonzero denominators, the coefficient cₗ = 5/((l−1)(l+2)·ql) in the bound on wave l of G equals 1/((l−1)(l+2)) − 4/ql. -/
theorem remainder_bound_coefficient_split (l ql : ℝ) (hl : 0 < l) (hne : (l - 1) * (l + 2) * ql ≠ 0) (hne1 : (l - 1) * (l + 2) ≠ 0)
    (hne2 : ql ≠ 0) (eql : ql = (2 * l - 1) * (2 * l + 3)) :
    5 / ((l - 1) * (l + 2) * ql) = 1 / ((l - 1) * (l + 2)) - 4 / ql := by
  subst eql
  grind

/-- For L > 0, the expression (2/3)(1/L + 1/(L+1) + 1/(L+2)) − 2·TL equals the closed form BL = 2(5(L+1)² + 1)/(3L(L+1)(L+2)(2L+1)(2L+3)). -/
theorem remainder_bound_tail_closed_form (L BL TL : ℝ) (hL : 0 < L)
    (eBL : BL = 2 * (5 * (L + 1) ^ 2 + 1) / (3 * L * (L + 1) * (L + 2) * (2 * L + 1) * (2 * L + 3)))
    (eTL : TL = 4 * (L + 1) / ((2 * L + 1) * (2 * L + 3))) :
    2 / 3 * (1 / L + 1 / (L + 1) + 1 / (L + 2)) - 2 * TL = BL := by
  subst eTL eBL
  field_simp
  ring

end TelescopingIdentitiesForThePartialWave
